import Mathlib

/-!
# Switching delay of a MOSFET stage and its spacer length

A conducting MOSFET discharges a circuit node to ground. It is modelled as a linear resistor, and the node's capacitance does not depend on voltage. In the first theorem, a is this capacitance, b the resistance, v the voltage at time zero and t the time.

In each transistor, spacers of length L separate the gate from the two contacts. In the second theorem, the resistance is a + p·L and the node capacitance is b + q/L. Here a and b are the parts of the resistance and the capacitance that do not depend on L. The doped extensions under the driver's two spacers, in series, have resistance p per unit of L. The gate sidewalls and contacts act as parallel plates, and q is the spacer permittivity times the total facing area that counts for the node. All these constants are positive.
-/

open Real

namespace SwitchingDelayOfAMosfetStage

/-- For the voltage v·exp(−t/(b·a)), the capacitance times the time derivative of the voltage equals minus the voltage divided by the resistance. -/
theorem exponential_decay_satisfies_discharge_equation (a b t v : ℝ) (ha : 0 < a) (hb : 0 < b) (ht : 0 < t) (hv : 0 < v) :
    a * deriv (fun t ↦ v * exp ((-t) / (b * a))) t = (-v) * exp ((-t) / (b * a)) / b := by
  have hder : HasDerivAt (fun t ↦ v * exp ((-t) / (b * a))) _ t :=
    ((hasDerivAt_id' _).fun_neg.div_const (b * a)).exp.const_mul v
  rw [hder.deriv]
  field_simp

/-- The derivative of the time constant, resistance times capacitance, with respect to the spacer length L is p·b − a·q/L². -/
theorem deriv_time_constant_wrt_spacer_length (a b p q L : ℝ) (ha : 0 < a) (hb : 0 < b) (hp : 0 < p) (hq : 0 < q) (hL : 0 < L) :
    deriv (fun L ↦ (a + p * L) * (b + q / L)) L = p * b - a * q / L ^ 2 := by
  have hder : HasDerivAt (fun L ↦ (a + p * L) * (b + q / L)) _ L :=
    (((hasDerivAt_id' _).const_mul p).const_add a).fun_mul (((hasDerivAt_const _ q).fun_div (hasDerivAt_id' _) (by positivity)).const_add b)
  rw [hder.deriv]
  field_simp
  ring

end SwitchingDelayOfAMosfetStage
